import Mathlib

/-!
# Gravity sag of a wafer supported at its rim

A horizontal circular wafer of uniform thickness rests on a ring along its rim, without friction or clamping, and bends under its own weight. It is thin, homogeneous, isotropic and linearly elastic, and its sag is small compared with its thickness.

R is the wafer's radius, t its thickness, rho its density, Es its Young's modulus and nu its Poisson's ratio; gr is the gravitational acceleration. q is the weight per unit area, rho·gr·t, and D is the bending stiffness, Es·t³/(12(1 − nu²)). w is the sag below the rim at distance r from the centre, and wc is the sag at the centre.

The starting point is the deflection formula w = q(R² − r²)/(64D) · ((5 + nu)/(1 + nu) · R² − r²).
-/

open Real

namespace GravitySagOfAWaferSupported

/-- At the centre of the wafer, the deflection formula gives the sag 3ρg(1 − ν)(5 + ν)R⁴/(16Et²), where E is Young's modulus. -/
theorem center_sag_from_deflection_formula (R t Es rho gr nu wc : ℝ) (hR : 0 < R) (ht : 0 < t) (hEs : 0 < Es) (hrho : 0 < rho)
    (hgr : 0 < gr) (hnu : 0 < nu) (hne : 64 * (Es * t ^ 3 / (12 * (1 - nu ^ 2))) ≠ 0)
    (hne1 : 12 * (1 - nu ^ 2) ≠ 0)
    (ewc : wc = 3 * rho * gr * (1 - nu) * (5 + nu) * R ^ 4 / (16 * Es * t ^ 2)) :
    rho * gr * t * (R ^ 2 - 0 ^ 2) / (64 * (Es * t ^ 3 / (12 * (1 - nu ^ 2)))) * ((5 + nu) / (1 + nu) * R ^ 2 - 0 ^ 2) = wc := by
  subst ewc
  field_simp
  ring

/-- The sag at distance r from the centre, divided by the sag at the centre, equals (1 − r²/R²)(1 − (1 + ν)r²/((5 + ν)R²)). -/
theorem sag_profile_relative_to_center (r R q D nu w : ℝ) (hr : 0 < r) (hR : 0 < R) (hq : 0 < q) (hD : 0 < D) (hnu : 0 < nu)
    (hne : q * (R ^ 2 - 0 ^ 2) / (64 * D) * ((5 + nu) / (1 + nu) * R ^ 2 - 0 ^ 2) ≠ 0)
    (ew : w = q * (R ^ 2 - r ^ 2) / (64 * D) * ((5 + nu) / (1 + nu) * R ^ 2 - r ^ 2)) :
    w / (q * (R ^ 2 - 0 ^ 2) / (64 * D) * ((5 + nu) / (1 + nu) * R ^ 2 - 0 ^ 2)) = (1 - r ^ 2 / R ^ 2) * (1 - (1 + nu) * r ^ 2 / ((5 + nu) * R ^ 2)) := by
  subst ew
  field_simp
  ring

end GravitySagOfAWaferSupported
